import Mathlib

/-!
# Oxygen diffusion through the burned shell of a coked bead

Coke in a porous sphere of constant radius a burns at a sharp spherical front of radius a·u, so u is the front radius divided by the bead radius. Oxygen reaches the front by diffusing through the burned shell, with constant effective diffusivity and no reaction there. Storage of oxygen in the shell is neglected. The oxygen concentration is c1 at the front, on the shell side, and c2 at the outer surface of the bead. At distance r from the centre, the steady profile is c(r) = c1 + (c2 − c1)·(1/(a·u) − 1/r)/(1/(a·u) − 1/a). If shell diffusion is the only resistance, the front reaches a·u after the fraction 1 − 3u² + 2u³ of the complete burn-off time.
-/

open Real

namespace OxygenDiffusionThroughTheBurnedShell

/-- For the steady oxygen profile, r² times the concentration gradient dc/dr equals (c2 − c1)/(1/(a·u) − 1/a), which does not depend on r. -/
theorem radius_sq_mul_oxygen_gradient_eq_const (r a u c1 c2 : ℝ) (hr : 0 < r) (ha : 0 < a) (hu : 0 < u) (hc1 : 0 < c1) (hc2 : 0 < c2)
    (hne : 1 / (a * u) - 1 / a ≠ 0) :
    r ^ 2 * deriv (fun r ↦ c1 + (c2 - c1) * (1 / (a * u) - 1 / r) / (1 / (a * u) - 1 / a)) r = (c2 - c1) / (1 / (a * u) - 1 / a) := by
  have hder : HasDerivAt (fun r ↦ c1 + (c2 - c1) * (1 / (a * u) - 1 / r) / (1 / (a * u) - 1 / a)) _ r :=
    (((((hasDerivAt_const _ 1).fun_div (hasDerivAt_id' _) (by positivity)).const_sub (1 / (a * u))).const_mul (c2 - c1)).div_const (1 / (a * u) - 1 / a)).const_add c1
  rw [hder.deriv]
  field_simp
  ring

/-- At the outer surface of the bead, r = a, the steady oxygen profile takes the value c2. -/
theorem oxygen_profile_at_outer_surface (a u c1 c2 : ℝ) (ha : 0 < a) (hu : 0 < u) (hc1 : 0 < c1) (hc2 : 0 < c2)
    (hne : 1 / (a * u) - 1 / a ≠ 0) :
    c1 + (c2 - c1) * (1 / (a * u) - 1 / a) / (1 / (a * u) - 1 / a) = c2 := by
  grind

/-- The time fraction for shell diffusion alone, 1 − 3u² + 2u³, is the product of (1 − u)² and 1 + 2u, where 1 − u is the burned depth divided by the bead radius. -/
theorem shell_diffusion_time_fraction_factorization (u : ℝ) (hu : 0 < u) :
    1 - 3 * u ^ 2 + 2 * u ^ 3 = (1 - u) ^ 2 * (1 + 2 * u) := by
  ring

end OxygenDiffusionThroughTheBurnedShell
